import Mathlib

/-!
# Pseudorotation of p electrons coupled to a fivefold vibration: troughs, rotor energies and an axial field

Electrons in three p orbitals couple linearly, with strength kk > 0, to a fivefold harmonic vibration of frequency ω. Coulomb splitting and spin–orbit coupling are neglected. The dimensionless distortion is a symmetric traceless matrix with principal values Q₁ = a, Q₂ = b, Q₃ = −(a + b). For orbital occupations nⱼ the adiabatic potential is U/ħω = ΣQⱼ²/3 − kk·ΣnⱼQⱼ.

At strong coupling the distortion pseudorotates with angular momentum quantum number L. Three electrons give a symmetric top with moments of inertia 3kk², 3kk², 12kk² (units ħ/ω). In its energy identity, K is the angular momentum projection on the top's axis. In the P₂ identity, for two electrons in an axial field, K is instead the projection on the fixed field axis (usually M); θ is the angle between the distortion and field axes.
-/

open Real

namespace PseudorotationOfPElectronsCoupledTo

/-- For two electrons with occupations (0, 0, 2), the adiabatic potential U/ħω equals one third of the squared distance of (Q₁, Q₂, Q₃) from (−kk, −kk, 2kk), minus 2kk². -/
theorem two_electron_potential_completed_square (kk a b : ℝ) (hkk : 0 < kk) :
    (a ^ 2 + b ^ 2 + (a + b) ^ 2) / 3 + 2 * kk * (a + b) = ((a + kk) ^ 2 + (b + kk) ^ 2 + (a + b + 2 * kk) ^ 2) / 3 - 2 * kk ^ 2 := by
  ring

/-- For three electrons with occupations (2, 0, 1), the adiabatic potential U/ħω equals one third of the squared distance of (Q₁, Q₂, Q₃) from (3kk/2, −3kk/2, 0), minus 3kk²/2. -/
theorem three_electron_potential_completed_square (kk a b : ℝ) (hkk : 0 < kk) :
    (a ^ 2 + b ^ 2 + (a + b) ^ 2) / 3 - kk * (a - b) = ((a - 3 * kk / 2) ^ 2 + (b + 3 * kk / 2) ^ 2 + (a + b) ^ 2) / 3 - 3 * kk ^ 2 / 2 := by
  ring

/-- For positive L and K, the top's transverse rotational energy (L(L + 1) − K²)/6 and axial rotational energy K²/24 add up to L(L + 1)/6 − K²/8, in units of ħω/kk². -/
theorem symmetric_top_energy_from_transverse_and_axial_parts (L K : ℝ) (hL : 0 < L) (hK : 0 < K) :
    (L * (L + 1) - K ^ 2) / 6 + K ^ 2 / 24 = L * (L + 1) / 6 - K ^ 2 / 8 := by
  ring

/-- With c(L)² = (L² − K²)/(4L² − 1) the squared coefficient in the recurrence for cos θ times a spherical harmonic, the expression (3/2)(c(L)² + c(L + 1)²) − 1/2 for the diagonal element of P₂(cos θ) equals (L(L + 1) − 3K²)/((2L − 1)(2L + 3)). Here L and the projection K on the field axis are positive, and the denominators are nonzero. -/
theorem p2_diagonal_element_from_recurrence_coefficients (L K : ℝ) (hL : 0 < L) (hK : 0 < K) (hne : 4 * L ^ 2 - 1 ≠ 0)
    (hne1 : 4 * (L + 1) ^ 2 - 1 ≠ 0) (hne2 : (2 * L - 1) * (2 * L + 3) ≠ 0) :
    3 / 2 * ((L ^ 2 - K ^ 2) / (4 * L ^ 2 - 1) + ((L + 1) ^ 2 - K ^ 2) / (4 * (L + 1) ^ 2 - 1)) - 1 / 2 = (L * (L + 1) - 3 * K ^ 2) / ((2 * L - 1) * (2 * L + 3)) := by
  grind

end PseudorotationOfPElectronsCoupledTo
